import Mathlib

/-!
# Layer Desorption and the Temperature Window of a Purge

A cold surface carries two full molecular layers. During a purge of duration t at constant temperature T, molecules leave independently and none return. The mean residence time in layer i is t₀·exp(Eᵢ/(k_B·T)), with desorption energy Eᵢ and common attempt time t₀. For one layer, tau is this residence time, s the time since the purge began, and exp(−s/tau) the remaining fraction of the layer.

The purge must keep at least 1 − d of the first layer and at most d of the second, with 0 < d < 1/2. Let λ = −ln(1 − d), Λ = ln(1/d) and t > t₀Λ. With a fixed reference time r < t₀λ, u = ln(t/r), p = ln(t₀Λ/r) and q = ln(t₀λ/r). The allowed temperatures run from E₂/(k_B·(u − p)) to E₁/(k_B·(u − q)), if the first does not exceed the second.
-/

open Real

namespace LayerDesorptionAndTheTemperatureWindow

/-- The time derivative of the coverage exp(−s/tau) is minus the coverage divided by the mean residence time. -/
theorem deriv_coverage_eq_neg_coverage_div_residence_time (s tau : ℝ) (hs : 0 < s) (htau : 0 < tau) :
    deriv (fun s ↦ exp ((-s) / tau)) s = (-exp ((-s) / tau)) / tau := by
  have hder : HasDerivAt (fun s ↦ exp ((-s) / tau)) _ s :=
    ((hasDerivAt_id' _).fun_neg.div_const tau).exp
  rw [hder.deriv]
  ring

/-- The derivative of the ratio (u − p)/(u − q) with respect to the logarithmic purge time u, at fixed p and q, is (p − q)/(u − q)². -/
theorem deriv_log_ratio_wrt_log_purge_time (u p q : ℝ) (hu : 0 < u) (hp : 0 < p) (hq : 0 < q) (hne : u - q ≠ 0)
    (hne1 : (u - q) ^ 2 ≠ 0) :
    deriv (fun u ↦ (u - p) / (u - q)) u = (-(q - p)) / (u - q) ^ 2 := by
  have hder : HasDerivAt (fun u ↦ (u - p) / (u - q)) _ u :=
    ((hasDerivAt_id' _).sub_const p).fun_div ((hasDerivAt_id' _).sub_const q) hne
  rw [hder.deriv]
  ring

end LayerDesorptionAndTheTemperatureWindow
